import Mathlib

/-!
# Hydroxide volatility in steam limited by self-generated hydrogen

Steam carries a hydroxide vapour off solid chromium oxide: CrO₁.₅(s) + ws H₂O ⇌ CrOₐHₘ(g) + hs H₂, with positive stoichiometric coefficients ws and hs. Atom balance gives m = 2(ws − hs). The gas is ideal and leaves in equilibrium with the solid of unit activity, no other reaction occurs, and steam conversion is small. The outlet hydrogen pressure is the feed hydrogen pressure plus hs times the hydroxide pressure. For a hydrogen-free feed, the hydroxide pressure has order n = ws/(1 + hs) in steam.

Two runs share temperature and steam pressure: q1 is the hydroxide pressure without added hydrogen, q2 that with feed hydrogen pressure q0, all positive. Mass action gives the equation Φ = 0 for hs, where Φ = ln(q2/q1) + hs·ln((q0 + hs·q2)/(hs·q1)). The self-generated share of the second run's hydrogen is θ = hs·q2/(q0 + hs·q2).
-/

open Real

namespace HydroxideVolatilityInSteamLimitedBy

/-- The number of hydrogen atoms in the hydroxide molecule, m = 2(ws − hs), equals 2 + 2(n − 1)(1 + hs), where n = ws/(1 + hs) is the order in steam. -/
theorem hydrogen_atom_count_from_steam_order (hs ws : ℝ) (hhs : 0 < hs) (hws : 0 < ws) :
    2 * (ws - hs) = 2 + 2 * (ws / (1 + hs) - 1) * (1 + hs) := by
  field_simp
  ring

/-- At fixed pressures q0, q1 and q2, the derivative of Φ with respect to the hydrogen coefficient hs is ln((q0 + hs·q2)/(hs·q1)) − 1 + θ. -/
theorem phi_derivative_wrt_hydrogen_coefficient (hs q0 q1 q2 : ℝ) (hhs : 0 < hs) (hq0 : 0 < q0) (hq1 : 0 < q1) (hq2 : 0 < q2) :
    deriv (fun hs ↦ log (q2 / q1) + hs * log ((q0 + hs * q2) / (hs * q1))) hs = log ((q0 + hs * q2) / (hs * q1)) - 1 + hs * q2 / (q0 + hs * q2) := by
  have hder : HasDerivAt (fun hs ↦ log (q2 / q1) + hs * log ((q0 + hs * q2) / (hs * q1))) _ hs :=
    ((hasDerivAt_id' _).fun_mul (((((hasDerivAt_id' _).mul_const q2).const_add q0).fun_div ((hasDerivAt_id' _).mul_const q1) (by positivity)).log (by positivity))).const_add (log (q2 / q1))
  rw [hder.deriv]
  field_simp
  ring

/-- At fixed hs, q0 and q2, the derivative of Φ with respect to the logarithm of the hydroxide pressure without added hydrogen is q1·∂Φ/∂q1 = −(1 + hs). -/
theorem phi_derivative_wrt_log_pressure_without_added_hydrogen (hs q0 q1 q2 : ℝ) (hhs : 0 < hs) (hq0 : 0 < q0) (hq1 : 0 < q1) (hq2 : 0 < q2) :
    q1 * deriv (fun q1 ↦ log (q2 / q1) + hs * log ((q0 + hs * q2) / (hs * q1))) q1 = -(1 + hs) := by
  have hder : HasDerivAt (fun q1 ↦ log (q2 / q1) + hs * log ((q0 + hs * q2) / (hs * q1))) _ q1 :=
    (((hasDerivAt_const _ q2).fun_div (hasDerivAt_id' _) (by positivity)).log (by positivity)).fun_add ((((hasDerivAt_const _ (q0 + hs * q2)).fun_div ((hasDerivAt_id' _).const_mul hs) (by positivity)).log (by positivity)).const_mul hs)
  rw [hder.deriv]
  field_simp
  ring

/-- At fixed hs, q0 and q1, the derivative of Φ with respect to the logarithm of the hydroxide pressure with added hydrogen is q2·∂Φ/∂q2 = 1 + hs·θ. -/
theorem phi_derivative_wrt_log_pressure_with_added_hydrogen (hs q0 q1 q2 : ℝ) (hhs : 0 < hs) (hq0 : 0 < q0) (hq1 : 0 < q1) (hq2 : 0 < q2) :
    q2 * deriv (fun q2 ↦ log (q2 / q1) + hs * log ((q0 + hs * q2) / (hs * q1))) q2 = 1 + hs * hs * q2 / (q0 + hs * q2) := by
  have hder : HasDerivAt (fun q2 ↦ log (q2 / q1) + hs * log ((q0 + hs * q2) / (hs * q1))) _ q2 :=
    (((hasDerivAt_id' _).div_const q1).log (by positivity)).fun_add ((((((hasDerivAt_id' _).const_mul hs).const_add q0).div_const (hs * q1)).log (by positivity)).const_mul hs)
  rw [hder.deriv]
  field_simp

end HydroxideVolatilityInSteamLimitedBy
